import Mathlib

/-!
# Ground state of the one-dimensional soft-core Coulomb potential

An electron at position x moves in the potential −Z/sx (atomic units), where sx = √(x²+a²), with charge Z>0 and softening length a>0. The variable s stands for sx; sZ is sx at a²=2/Z². The trial energy is −k²/2, with k>0.

The following is taken as given. The functions f0, f1, f2 are the inverse Fourier transforms of Kₙ(aq)/qⁿ for n=0,1,2, with modified Bessel functions Kₙ, momentum p and q=√(p²+k²). The Bessel recurrence makes f2 an eigenfunction, of energy −k²/2, in the potential U = −(f0+2·f1/a)/(2·f2). For a²=2/Z², psi = (1+Z·sZ)·exp(−Z·sZ) is the unnormalised ground state.

In a two-point analogue of the momentum-space minimality argument, G11, G12, G22 are the entries of a symmetric positive kernel, w1, w2 stand for values of psi's transform, and g1, g2 for real ratios of a trial function's transform to these values.
-/

open Real

namespace GroundStateOfTheOneDimensional

/-- For x > 0, the square of the x-derivative of the softened distance sx = √(x² + a²) equals 1 − a²/sx². -/
theorem softened_distance_deriv_sq (x a sx : ℝ) (hx : 0 < x) (ha : 0 < a) (esx : sx = √(x ^ 2 + a ^ 2)) :
    (deriv (fun x ↦ √(x ^ 2 + a ^ 2)) x) ^ 2 = 1 - a ^ 2 / sx ^ 2 := by
  subst esx
  have hder : HasDerivAt (fun x ↦ √(x ^ 2 + a ^ 2)) _ x :=
    (((hasDerivAt_id' _).fun_pow 2).add_const (a ^ 2)).sqrt (by positivity)
  rw [hder.deriv]
  field_simp
  rw [Real.sq_sqrt (by positivity)]
  ring

/-- For x > 0, applying −(1/(a·k))·∂/∂k to f0 = exp(−k·sx)/(2·sx) gives f1 = exp(−k·sx)/(2·a·k). -/
theorem ladder_step_f0_to_f1 (x a k sx f1 : ℝ) (hx : 0 < x) (ha : 0 < a) (hk : 0 < k) (esx : sx = √(x ^ 2 + a ^ 2))
    (ef1 : f1 = exp ((-k) * sx) / (2 * a * k)) :
    (-deriv (fun k ↦ exp ((-k) * √(x ^ 2 + a ^ 2)) / (2 * √(x ^ 2 + a ^ 2))) k) / (a * k) = f1 := by
  subst ef1 esx
  have hder : HasDerivAt (fun k ↦ exp ((-k) * √(x ^ 2 + a ^ 2)) / (2 * √(x ^ 2 + a ^ 2))) _ k :=
    ((hasDerivAt_id' _).fun_neg.mul_const (√(x ^ 2 + a ^ 2))).exp.div_const (2 * √(x ^ 2 + a ^ 2))
  rw [hder.deriv]
  field_simp

/-- For x > 0, applying −(1/(a·k))·∂/∂k to f1 = exp(−k·sx)/(2·a·k) gives f2 = (1 + k·sx)·exp(−k·sx)/(2·a²·k³). -/
theorem ladder_step_f1_to_f2 (x a k sx f2 : ℝ) (hx : 0 < x) (ha : 0 < a) (hk : 0 < k) (esx : sx = √(x ^ 2 + a ^ 2))
    (ef2 : f2 = (1 + k * sx) * exp ((-k) * sx) / (2 * a ^ 2 * k ^ 3)) :
    (-deriv (fun k ↦ exp ((-k) * √(x ^ 2 + a ^ 2)) / (2 * a * k)) k) / (a * k) = f2 := by
  subst ef2 esx
  have hder : HasDerivAt (fun k ↦ exp ((-k) * √(x ^ 2 + a ^ 2)) / (2 * a * k)) _ k :=
    ((hasDerivAt_id' _).fun_neg.mul_const (√(x ^ 2 + a ^ 2))).exp.fun_div ((hasDerivAt_id' _).const_mul (2 * a)) (by positivity)
  rw [hder.deriv]
  field_simp
  ring

/-- For x > 0 and the explicit forms of f0, f1 and f2, the potential U = −(f0 + 2·f1/a)/(2·f2) equals −k²·(a²·k + 2·sx)/(2·sx·(1 + k·sx)). -/
theorem ladder_potential_closed_form (x a k sx f0 f1 f2 : ℝ) (hx : 0 < x) (ha : 0 < a) (hk : 0 < k)
    (esx : sx = √(x ^ 2 + a ^ 2)) (ef0 : f0 = exp ((-k) * sx) / (2 * sx))
    (ef1 : f1 = exp ((-k) * sx) / (2 * a * k))
    (ef2 : f2 = (1 + k * sx) * exp ((-k) * sx) / (2 * a ^ 2 * k ^ 3)) :
    (-(f0 + 2 * f1 / a)) / (2 * f2) = (-k ^ 2) * (a ^ 2 * k + 2 * sx) / (2 * sx * (1 + k * sx)) := by
  subst ef2 ef1 ef0 esx
  field_simp

/-- For s > 0, the potential −k²·(a²·k + 2s)/(2s·(1 + k·s)) is the sum of the soft-core Coulomb term −a²·k³/(2s) and the term k²·(a²·k² − 2)/(2·(1 + k·s)). -/
theorem ladder_potential_partial_fractions (s a k : ℝ) (hs : 0 < s) (ha : 0 < a) (hk : 0 < k) :
    (-k ^ 2) * (a ^ 2 * k + 2 * s) / (2 * s * (1 + k * s)) = (-a ^ 2) * k ^ 3 / (2 * s) + k ^ 2 * (a ^ 2 * k ^ 2 - 2) / (2 * (1 + k * s)) := by
  field_simp
  ring

/-- For a symmetric kernel on two points (G21 = G12), the difference Σ Gij·wi·wj·gi² − Σ Gij·wi·wj·gi·gj equals ½·Σ Gij·wi·wj·(gi − gj)², with sums over i, j = 1, 2. The last sum is written out with its two off-diagonal terms only. -/
theorem two_point_kernel_symmetrisation (G11 G12 G22 w1 w2 g1 g2 : ℝ) (hG11 : 0 < G11) (hG12 : 0 < G12) (hG22 : 0 < G22)
    (hw1 : 0 < w1) (hw2 : 0 < w2) :
    (G11 * w1 + G12 * w2) * w1 * g1 ^ 2 + (G12 * w1 + G22 * w2) * w2 * g2 ^ 2 - (G11 * w1 ^ 2 * g1 ^ 2 + 2 * G12 * w1 * w2 * g1 * g2 + G22 * w2 ^ 2 * g2 ^ 2) = (G12 * w1 * w2 * (g1 - g2) ^ 2 + G12 * w2 * w1 * (g2 - g1) ^ 2) / 2 := by
  ring

end GroundStateOfTheOneDimensional
